import Mathlib

/-!
# Correlated number and mobility fluctuation noise in a transistor at finite drain voltage

In an n-channel transistor with drift current I_d, trapped electrons shift the flat-band voltage locally by vs and change the inverse mobility by al·cs·vs. Here al is the Coulomb scattering coefficient, cs the gate capacitance per area and mu1 the unperturbed, constant mobility. With vb the gate overdrive minus the local channel potential, the local sheet conductance is cs·(vb − vs)/(1/mu1 + al·cs·vs).

For a uniform channel, the relative current noise is S_Id/I_d² = (g_m/I_d + th)²·S_Vfb, where g_m is the transconductance, S_Vfb the flat-band voltage noise and th = al·mu1·cs. With gate overdrive gv and drain voltage dv, g_m/I_d = 1/(gv − dv/2), which tends to 1/gv at zero drain voltage. In the theorems, log is the natural logarithm.
-/

open Real

namespace CorrelatedNumberAndMobilityFluctuationNoise

/-- At fixed channel potential, the derivative of the logarithm of the local sheet conductance (divided by cs) with respect to the flat-band shift vs, at vs = 0, is −(1/vb + al·mu1·cs). The first term comes from the carrier number and the second from the mobility. -/
theorem log_local_conductance_deriv_wrt_flat_band_shift (vb mu1 al cs : ℝ) (hvb : 0 < vb) (hmu1 : 0 < mu1) (hal : 0 < al) (hcs : 0 < cs)
    (hne : 1 / mu1 + al * cs * 0 ≠ 0) :
    deriv (fun vs ↦ log ((vb - vs) / (1 / mu1 + al * cs * vs))) 0 = -(1 / vb + al * mu1 * cs) := by
  have hder : HasDerivAt (fun vs ↦ log ((vb - vs) / (1 / mu1 + al * cs * vs))) _ 0 :=
    (((hasDerivAt_id' _).const_sub vb).fun_div (((hasDerivAt_id' _).const_mul (al * cs)).const_add (1 / mu1)) (by positivity)).log (by positivity)
  rw [hder.deriv]
  grind

/-- The uniform-channel noise formula evaluated with g_m/I_d = 1/(gv − dv/2), divided by the same formula evaluated with 1/gv, has derivative 1/(gv·(1 + th·gv)) with respect to the drain voltage dv at dv = 0. -/
theorem uniform_channel_noise_ratio_slope_at_zero_drain_voltage (gv th : ℝ) (hgv : 0 < gv) (hth : 0 < th) (hne : gv - 0 / 2 ≠ 0) :
    deriv (fun dv ↦ ((1 / (gv - dv / 2) + th) / (1 / gv + th)) ^ 2) 0 = 1 / (gv * (1 + th * gv)) := by
  have hder : HasDerivAt (fun dv ↦ ((1 / (gv - dv / 2) + th) / (1 / gv + th)) ^ 2) _ 0 :=
    ((((hasDerivAt_const _ 1).fun_div (((hasDerivAt_id' _).div_const 2).const_sub gv) (by positivity)).add_const th).div_const (1 / gv + th)).fun_pow 2
  rw [hder.deriv]
  grind

end CorrelatedNumberAndMobilityFluctuationNoise
